import Mathlib

/-!
# Derivatives for the optimal level probability in subset simulation

Subset simulation estimates the small probability p that a sense amplifier fails, using m nested levels. Each level has the same conditional probability q, so p = q^m. The level estimates are mutually independent, and the total number of runs is fixed and shared equally among the levels. The correlation factor γ of the Markov chain states does not depend on q, and m is treated as a real number. The variable is s = −ln q, which is positive.

To leading order, the squared relative error of the estimate is proportional to (exp s − 1) / s ^ 2 if γ is the same at every level. If the first level uses independent draws instead, a term proportional to (exp s − 1) / s is subtracted for γ > 0. The proportionality factors do not contain s.
-/

open Real

namespace DerivativesForTheOptimalLevelProbability

/-- For s > 0, the derivative with respect to s of the error factor (exp s − 1) / s² for equally correlated levels is ((s − 2) exp s + 2) / s³. -/
theorem deriv_leading_error_factor (s : ℝ) (hs : 0 < s) :
    deriv (fun s ↦ (exp s - 1) / s ^ 2) s = ((s - 2) * exp s + 2) / s ^ 3 := by
  have hder : HasDerivAt (fun s ↦ (exp s - 1) / s ^ 2) _ s :=
    ((hasDerivAt_id' _).exp.sub_const 1).fun_div ((hasDerivAt_id' _).fun_pow 2) (by positivity)
  rw [hder.deriv]
  field_simp
  ring

/-- For s > 0, the derivative with respect to s of the factor (exp s − 1) / s, which belongs to the correction for an independently sampled first level, is ((s − 1) exp s + 1) / s². -/
theorem deriv_independent_first_level_factor (s : ℝ) (hs : 0 < s) :
    deriv (fun s ↦ (exp s - 1) / s) s = ((s - 1) * exp s + 1) / s ^ 2 := by
  have hder : HasDerivAt (fun s ↦ (exp s - 1) / s) _ s :=
    ((hasDerivAt_id' _).exp.sub_const 1).fun_div (hasDerivAt_id' _) (by positivity)
  rw [hder.deriv]
  ring

end DerivativesForTheOptimalLevelProbability
